import Mathlib

/-!
# Adsorbate-induced segregation on a Cu–Pt(111) surface with three-atom hollow sites

The top layer of a Cu–Pt(111) film exchanges atoms with a bulk of fixed Pt fraction x, in adsorption equilibrium with an ideal gas at pressure p. The layer divides into trimers, each with one hollow site. Every atom offers a top site; the hollow binds only if all three atoms are Cu, and its adsorbate then blocks their top sites. There are no other interactions.

With Langmuir constants K_A (top site on Cu), K_B (top site on Pt) and K_h (hollow), a = 1 + K_A·p, b = 1 + K_B·p and w = K_h·p. g1 = exp(ΔG₀/kT), where ΔG₀ is the free energy, without mixing entropy, of moving one Pt atom from the bulk to the clean surface in exchange for one Cu atom. z = x/((1 − x)·g1) is the weight of a Pt atom relative to Cu, before adsorption. The partition sum of a trimer is (a + z·b)³ + w.
-/

open Real

namespace AdsorbateInducedSegregationOnACu

/-- One third of z times the derivative with respect to z of the logarithm of the trimer partition sum equals z·b·(a + z·b)² / ((a + z·b)³ + w), the Pt fraction of the top layer. -/
theorem pt_fraction_from_trimer_partition_sum (a b z w : ℝ) (ha : 0 < a) (hb : 0 < b) (hz : 0 < z) (hw : 0 < w) :
    z * deriv (fun z ↦ log ((a + z * b) ^ 3 + w)) z / 3 = z * b * (a + z * b) ^ 2 / ((a + z * b) ^ 3 + w) := by
  have hder : HasDerivAt (fun z ↦ log ((a + z * b) ^ 3 + w)) _ z :=
    (((((hasDerivAt_id' _).mul_const b).const_add a).fun_pow 3).add_const w).log (by positivity)
  rw [hder.deriv]
  ring

/-- For z = x/((1 − x)·g1), the numerator of the surface Pt fraction minus x times its denominator equals x/g1 times (a + z·b)²·(b − g1·a) − g1·w. -/
theorem surface_minus_bulk_pt_numerator_factored (a b w g1 x : ℝ) (ha : 0 < a) (hb : 0 < b) (hw : 0 < w) (hg1 : 0 < g1) (hx : 0 < x)
    (hne : (1 - x) * g1 ≠ 0) :
    x / ((1 - x) * g1) * b * (a + x / ((1 - x) * g1) * b) ^ 2 - x * ((a + x / ((1 - x) * g1) * b) ^ 3 + w) = x / g1 * ((a + x / ((1 - x) * g1) * b) ^ 2 * (b - g1 * a) - g1 * w) := by
  grind

end AdsorbateInducedSegregationOnACu
